import Mathlib

/-!
# Photon antibunching in the resonance fluorescence of a two-level atom

A single two-level atom at rest is driven on resonance by a classical laser with Rabi frequency Ω. In the rotating-wave and Born–Markov approximations, the stationary fluorescence has, at delay t ≥ 0 between two photon detections, the normalised intensity correlation

g⁽²⁾(t) = 1 − exp(−3·G·t/4)·[cos(M·t) + 3·G/(4·M)·sin(M·t)].

The theorems take this expression as given. G > 0 is the decay rate Γ of the upper-level population. M = √(Ω² − G²/16) is the angular frequency of the damped Rabi oscillations; the hypothesis M > 0 corresponds to the oscillatory regime Ω > G/4. The symbol lam2 stands for λ² = Ω² + G²/2, written in the theorem as M² + G²/16 + G²/2. The derivative is taken with respect to the delay t.
-/

open Real

namespace PhotonAntibunchingInTheResonanceFluorescence

/-- At zero delay the resonant correlation function satisfies 1 − g⁽²⁾(0) = 1, that is, g⁽²⁾(0) = 0. -/
theorem correlation_vanishes_at_zero_delay (G M : ℝ) (hG : 0 < G) (hM : 0 < M) :
    1 - (1 - exp ((-3) * G * 0 / 4) * (cos (M * 0) + 3 * G / (4 * M) * sin (M * 0))) = 1 := by
  norm_num

/-- For positive delay t, the derivative of the resonant correlation function g⁽²⁾ with respect to t is (lam2/M)·exp(−3·G·t/4)·sin(M·t). -/
theorem correlation_slope_is_damped_sine (G t M lam2 : ℝ) (hG : 0 < G) (ht : 0 < t) (hM : 0 < M)
    (elam2 : lam2 = M ^ 2 + G ^ 2 / 16 + G ^ 2 / 2) :
    deriv (fun t ↦ 1 - exp ((-3) * G * t / 4) * (cos (M * t) + 3 * G / (4 * M) * sin (M * t))) t = lam2 / M * exp ((-3) * G * t / 4) * sin (M * t) := by
  subst elam2
  have hder : HasDerivAt (fun t ↦ 1 - exp ((-3) * G * t / 4) * (cos (M * t) + 3 * G / (4 * M) * sin (M * t))) _ t :=
    ((((hasDerivAt_id' _).const_mul ((-3) * G)).div_const 4).exp.fun_mul (((hasDerivAt_id' _).const_mul M).cos.fun_add (((hasDerivAt_id' _).const_mul M).sin.const_mul (3 * G / (4 * M))))).const_sub 1
  rw [hder.deriv]
  field_simp
  ring

end PhotonAntibunchingInTheResonanceFluorescence
